import Mathlib

/-!
# End and front resistance of a metal contact on a conducting sheet

An equipotential metal contact of length D, at zero potential, covers the full width w of a sheet with uniform sheet resistance rs and uniform interface resistivity rc. A steady current I₀ enters the sheet evenly at the front edge x = 0; none passes the far edge x = D. The sheet potential V and sheet current I obey dV/dx = −(rs/w)·I and dI/dx = −(w/rc)·V. L = √(rc/rs) is the transfer length, so rc = rs·L², and u = D/L. The theorems use the profiles

I/I₀ = sinh((D − x)/L)/sinh(D/L),
V/I₀ = (rs·L/w)·cosh((D − x)/L)/sinh(D/L).

The front resistance is V(0)/I₀, and the end resistance is V(D)/I₀ = √(rs·rc)/(w·sinh u). All parameters are positive, and log is the natural logarithm.
-/

open Real

namespace EndAndFrontResistanceOfA

/-- For x > 0, the derivative of the potential profile V/I₀ with respect to x equals −rs/w times the current profile I/I₀. -/
theorem potential_profile_satisfies_ohms_law (x L D rs w : ℝ) (hx : 0 < x) (hL : 0 < L) (hD : 0 < D) (hrs : 0 < rs) (hw : 0 < w) :
    deriv (fun x ↦ rs * L / w * cosh ((D - x) / L) / sinh (D / L)) x = (-rs) / w * sinh ((D - x) / L) / sinh (D / L) := by
  have hder : HasDerivAt (fun x ↦ rs * L / w * cosh ((D - x) / L) / sinh (D / L)) _ x :=
    ((((hasDerivAt_id' _).const_sub D).div_const L).cosh.const_mul (rs * L / w)).div_const (sinh (D / L))
  rw [hder.deriv]
  field_simp

/-- For x > 0, the derivative of the current profile I/I₀ with respect to x equals −w/(rs·L²) times the potential profile V/I₀. -/
theorem current_profile_satisfies_charge_conservation (x L D rs w : ℝ) (hx : 0 < x) (hL : 0 < L) (hD : 0 < D) (hrs : 0 < rs) (hw : 0 < w) :
    deriv (fun x ↦ sinh ((D - x) / L) / sinh (D / L)) x = (-w) / (rs * L ^ 2) * (rs * L / w * cosh ((D - x) / L) / sinh (D / L)) := by
  have hder : HasDerivAt (fun x ↦ sinh ((D - x) / L) / sinh (D / L)) _ x :=
    (((hasDerivAt_id' _).const_sub D).div_const L).sinh.div_const (sinh (D / L))
  rw [hder.deriv]
  field_simp

/-- At the front edge x = 0, the current profile I/I₀ equals 1. -/
theorem current_profile_is_one_at_front_edge (L D : ℝ) (hL : 0 < L) (hD : 0 < D) :
    sinh ((D - 0) / L) / sinh (D / L) = 1 := by
  field_simp
  ring

/-- At the far edge x = D, the current profile I/I₀ is zero. -/
theorem current_profile_vanishes_at_far_edge (L D : ℝ) (hL : 0 < L) (hD : 0 < D) :
    sinh ((D - D) / L) / sinh (D / L) = 0 := by
  norm_num

/-- The ratio of the potential profile's factor cosh((D − x)/L) at x = D to that at x = 0, which is the ratio of end to front resistance, equals 1/cosh(D/L). -/
theorem end_to_front_ratio_eq_inv_cosh (L D : ℝ) (hL : 0 < L) (hD : 0 < D) :
    cosh ((D - D) / L) / cosh ((D - 0) / L) = 1 / cosh (D / L) := by
  norm_num

/-- At fixed rs, rc and w, D times the derivative of the logarithm of the end resistance with respect to D equals −u/tanh u, where u = D·√(rs/rc). -/
theorem end_resistance_scaling_exponent_in_contact_length (D rs rc w : ℝ) (hD : 0 < D) (hrs : 0 < rs) (hrc : 0 < rc) (hw : 0 < w) :
    D * deriv (fun D ↦ log (√(rs * rc) / (w * sinh (D * √(rs / rc))))) D = (-D) * √(rs / rc) / tanh (D * √(rs / rc)) := by
  have hder : HasDerivAt (fun D ↦ log (√(rs * rc) / (w * sinh (D * √(rs / rc))))) _ D :=
    ((hasDerivAt_const _ (√(rs * rc))).fun_div (((hasDerivAt_id' _).mul_const (√(rs / rc))).sinh.const_mul w) (by positivity)).log (by positivity)
  rw [hder.deriv]
  simp only [Real.sinh_eq, Real.cosh_eq, Real.tanh_eq_sinh_div_cosh]
  field_simp
  ring

/-- At fixed contact length D, L times the derivative of the logarithm of the end-to-front ratio 1/cosh(D/L) with respect to L equals (D/L)·tanh(D/L). -/
theorem end_to_front_ratio_scaling_exponent_in_transfer_length (L D : ℝ) (hL : 0 < L) (hD : 0 < D) :
    L * deriv (fun L ↦ log (1 / cosh (D / L))) L = D / L * tanh (D / L) := by
  have hder : HasDerivAt (fun L ↦ log (1 / cosh (D / L))) _ L :=
    ((hasDerivAt_const _ 1).fun_div ((hasDerivAt_const _ D).fun_div (hasDerivAt_id' _) (by positivity)).cosh (by positivity)).log (by positivity)
  rw [hder.deriv]
  simp only [Real.sinh_eq, Real.cosh_eq, Real.tanh_eq_sinh_div_cosh]
  field_simp
  ring

end EndAndFrontResistanceOfA
